import Mathlib

/-!
# Interstitial–vacancy recombination during linear heating

A sample with uniformly distributed interstitials and vacancies is heated linearly, T = bt with constant b > 0. The defects disappear through mutual recombination alone, with rate coefficient K = K₀ exp(−E/(k_B T)), where K₀ and E are constant. Interstitials are in excess.

The reduced temperature is v = k_B T/E, so exp((−1)/v) is the Boltzmann factor in K, and v² exp((−1)/v) is proportional to K T². The variable u = (1/b)∫₀ᵀ K dT′ is the rate coefficient integrated over the time of the ramp. The vacancy concentration is q0 at the start and nsol at u. The constant d is the interstitial concentration minus the vacancy concentration.
-/

open Real

namespace InterstitialVacancyRecombinationDuringLinearHeating

/-- For positive reduced temperature v, the derivative of v² exp(−1/v) with respect to v is the Boltzmann factor exp(−1/v) times 1 + 2v. -/
theorem deriv_reduced_temperature_sq_mul_boltzmann_factor (v : ℝ) (hv : 0 < v) :
    deriv (fun v ↦ v ^ 2 * exp ((-1) / v)) v = exp ((-1) / v) * (1 + 2 * v) := by
  have hder : HasDerivAt (fun v ↦ v ^ 2 * exp ((-1) / v)) _ v :=
    ((hasDerivAt_id' _).fun_pow 2).fun_mul ((hasDerivAt_const _ (-1)).fun_div (hasDerivAt_id' _) (by positivity)).exp
  rw [hder.deriv]
  field_simp
  ring

/-- The given closed expression for the vacancy concentration satisfies the recombination law with an interstitial excess: its derivative with respect to u is minus the product of the vacancy concentration nsol and the interstitial concentration nsol + d. -/
theorem vacancy_concentration_satisfies_recombination_law (u d q0 nsol : ℝ) (hu : 0 < u) (hd : 0 < d) (hq0 : 0 < q0)
    (hne : q0 + d - q0 * exp ((-d) * u) ≠ 0)
    (ensol : nsol = d * q0 * exp ((-d) * u) / (q0 + d - q0 * exp ((-d) * u))) :
    deriv (fun u ↦ d * q0 * exp ((-d) * u) / (q0 + d - q0 * exp ((-d) * u))) u = (-nsol) * (nsol + d) := by
  subst ensol
  have hder : HasDerivAt (fun u ↦ d * q0 * exp ((-d) * u) / (q0 + d - q0 * exp ((-d) * u))) _ u :=
    (((hasDerivAt_id' _).const_mul (-d)).exp.const_mul (d * q0)).fun_div ((((hasDerivAt_id' _).const_mul (-d)).exp.const_mul q0).const_sub (q0 + d)) hne
  rw [hder.deriv]
  grind

end InterstitialVacancyRecombinationDuringLinearHeating
